import Mathlib

/-!
# Coupled Diffusion and Annihilation of Interstitials and Vacancies in a Crystal

Self-interstitials and vacancies diffuse in one dimension through a crystal and annihilate in pairs. The profiles are those of the steady state, to first order in the excesses over the equilibrium concentrations, with uniform material parameters.

di and dv are the diffusivities of interstitials and vacancies, ci and cv their equilibrium concentrations, and kk is the bimolecular recombination coefficient. The excesses are e·g1 and e·g2 in the linearization, with e a common scale factor, and ug and vg at depth x in the general solution. There rg is the net annihilation rate per volume, A and B are the amplitudes of its exponentials, ll is their decay length, p0 and p1 are constants fixed by the surface conditions, and ss = di·ci + dv·cv. A wafer of thickness w has the interstitial excess u0 at its front surface; the vacancy excess there and both excesses at the back are zero.
-/

open Real

namespace CoupledDiffusionAndAnnihilationOfInterstitials

/-- The derivative of the net annihilation rate with respect to the scale factor e of the two excesses, taken at equilibrium, is kk·(cv·g1 + ci·g2). -/
theorem deriv_annihilation_rate_at_equilibrium (kk ci cv g1 g2 : ℝ) (hkk : 0 < kk) (hci : 0 < ci) (hcv : 0 < cv) :
    deriv (fun e ↦ kk * ((ci + e * g1) * (cv + e * g2) - ci * cv)) 0 = kk * (cv * g1 + ci * g2) := by
  have hder : HasDerivAt (fun e ↦ kk * ((ci + e * g1) * (cv + e * g2) - ci * cv)) _ 0 :=
    (((((hasDerivAt_id' _).mul_const g1).const_add ci).fun_mul (((hasDerivAt_id' _).mul_const g2).const_add cv)).sub_const (ci * cv)).const_mul kk
  rw [hder.deriv]
  ring

/-- For the general solution, the interstitial excess times its diffusivity minus the vacancy excess times its diffusivity equals p0 + p1·x. The exponentials of the annihilation rate cancel in this difference. -/
theorem diffusivity_weighted_excess_difference_linear_in_depth (x kk di dv ci cv A B p0 p1 ll rg ss ug vg : ℝ) (hx : 0 < x) (hkk : 0 < kk)
    (hdi : 0 < di) (hdv : 0 < dv) (hci : 0 < ci) (hcv : 0 < cv)
    (ell : ll = 1 / √(kk * (cv / di + ci / dv)))
    (erg : rg = A * exp ((-x) / ll) + B * exp (x / ll)) (ess : ss = di * ci + dv * cv)
    (eug : ug = (dv * rg / kk + ci * (p0 + p1 * x)) / ss)
    (evg : vg = (di * rg / kk - cv * (p0 + p1 * x)) / ss) :
    di * ug - dv * vg = p0 + p1 * x := by
  subst evg eug ess erg ell
  field_simp
  ring

/-- The interstitial excess profile of the wafer takes the value u0 at the front surface. -/
theorem interstitial_excess_at_front_surface (kk di dv ci cv u0 w : ℝ) (hkk : 0 < kk) (hdi : 0 < di) (hdv : 0 < dv) (hci : 0 < ci)
    (hcv : 0 < cv) (hu0 : 0 < u0) (hw : 0 < w) :
    u0 * (di * ci * (1 - 0 / w) + dv * cv * (sinh ((w - 0) / (1 / √(kk * (cv / di + ci / dv)))) / sinh (w / (1 / √(kk * (cv / di + ci / dv)))))) / (di * ci + dv * cv) = u0 := by
  field_simp
  ring

/-- The vacancy excess profile of the wafer is zero at the front surface. -/
theorem vacancy_excess_zero_at_front_surface (kk di dv ci cv u0 w : ℝ) (hkk : 0 < kk) (hdi : 0 < di) (hdv : 0 < dv) (hci : 0 < ci)
    (hcv : 0 < cv) (hu0 : 0 < u0) (hw : 0 < w) :
    di * cv * u0 * (sinh ((w - 0) / (1 / √(kk * (cv / di + ci / dv)))) / sinh (w / (1 / √(kk * (cv / di + ci / dv)))) - (1 - 0 / w)) / (di * ci + dv * cv) = 0 := by
  field_simp
  ring

/-- The interstitial excess profile of the wafer is zero at the back surface. -/
theorem interstitial_excess_zero_at_back_surface (kk di dv ci cv u0 w : ℝ) (hkk : 0 < kk) (hdi : 0 < di) (hdv : 0 < dv) (hci : 0 < ci)
    (hcv : 0 < cv) (hu0 : 0 < u0) (hw : 0 < w) :
    u0 * (di * ci * (1 - w / w) + dv * cv * (sinh ((w - w) / (1 / √(kk * (cv / di + ci / dv)))) / sinh (w / (1 / √(kk * (cv / di + ci / dv)))))) / (di * ci + dv * cv) = 0 := by
  simp only [Real.sinh_eq, Real.cosh_eq, Real.tanh_eq_sinh_div_cosh]
  field_simp
  ring

/-- The vacancy excess profile of the wafer is zero at the back surface. -/
theorem vacancy_excess_zero_at_back_surface (kk di dv ci cv u0 w : ℝ) (hkk : 0 < kk) (hdi : 0 < di) (hdv : 0 < dv) (hci : 0 < ci)
    (hcv : 0 < cv) (hu0 : 0 < u0) (hw : 0 < w) :
    di * cv * u0 * (sinh ((w - w) / (1 / √(kk * (cv / di + ci / dv)))) / sinh (w / (1 / √(kk * (cv / di + ci / dv)))) - (1 - w / w)) / (di * ci + dv * cv) = 0 := by
  simp only [Real.sinh_eq, Real.cosh_eq, Real.tanh_eq_sinh_div_cosh]
  field_simp
  ring

end CoupledDiffusionAndAnnihilationOfInterstitials
